import Mathlib

/-!
# Front resistance of an Al/NiSi/SiGe contact with two decay modes

A steady current enters the SiGe layer (sheet resistance r2) at the edge x = 0 of a semi-infinite Al/NiSi/SiGe contact of width W. The NiSi (sheet resistance r1) is unfed there; the Al is at zero volts. The interfaces are ohmic, with contact resistivities ra (Al/NiSi) and rb (NiSi/SiGe); gs = rb/r2. Potential modes exp(−kx) have k² a root of the characteristic polynomial f(z) = z² − z(r1/ra + r1/rb + r2/rb) + r1·r2/(ra·rb). The slow and fast decay constants are ps and qs. The slow mode carries the fraction ws of the SiGe current at the edge, fixed by zero NiSi current there. Rs is the front resistance (SiGe edge potential over current) times W/r2, a length; keeping only the slow mode wrongly gives 1/ps instead. The formulas for Rs and ws are hypotheses.
-/

open Real

namespace FrontResistanceOfAnAlNisi

/-- At z = r2/rb, the characteristic polynomial takes the value −r1·r2/rb². -/
theorem characteristic_polynomial_at_r2_div_rb (r1 r2 ra rb : ℝ) (hr1 : 0 < r1) (hr2 : 0 < r2) (hra : 0 < ra) (hrb : 0 < rb) :
    (r2 / rb) ^ 2 - r2 / rb * (r1 / ra + r1 / rb + r2 / rb) + r1 * r2 / (ra * rb) = (-r1) * r2 / rb ^ 2 := by
  ring

/-- Given the two-mode formulas for Rs and ws, the scaled front resistance 1/ps of the slow mode alone minus the two-mode value Rs equals the fast mode's weight 1 − ws times the difference of the decay lengths, 1/ps − 1/qs. -/
theorem slow_mode_front_resistance_error (ps qs gs Rs ws : ℝ) (hps : 0 < ps) (hqs : 0 < qs) (hgs : 0 < gs)
    (hne : qs ^ 2 - ps ^ 2 ≠ 0)
    (eRs : Rs = (gs * (ps ^ 2 + ps * qs + qs ^ 2) - 1) / (gs * ps * qs * (ps + qs)))
    (ews : ws = (qs ^ 2 - 1 / gs) / (qs ^ 2 - ps ^ 2)) :
    1 / ps - Rs = (1 - ws) * (1 / ps - 1 / qs) := by
  subst ews eRs
  field_simp
  ring

/-- At z = r1/ra, the characteristic polynomial takes the value −r1²/(ra·rb). -/
theorem characteristic_polynomial_at_r1_div_ra (r1 r2 ra rb : ℝ) (hr1 : 0 < r1) (hr2 : 0 < r2) (hra : 0 < ra) (hrb : 0 < rb) :
    (r1 / ra) ^ 2 - r1 / ra * (r1 / ra + r1 / rb + r2 / rb) + r1 * r2 / (ra * rb) = (-r1 ^ 2) / (ra * rb) := by
  ring

end FrontResistanceOfAnAlNisi
